import Mathlib

/-!
# Reaction order in atomic hydrogen of the diamond growth rate

Diamond grows when CH₃ adsorbs on radical surface sites and is incorporated through hydrogen abstraction by atomic H (rate constant k_a), in competition with thermal loss (rate constant k_d). Assume steady state, low CH₃ coverage, and fixed temperatures and CH₃ concentration. In the theorems, y is the concentration [H] of atomic hydrogen at the surface, q is K = k_d/k_a, and log is the natural logarithm.

Since H both opens and closes radical sites, their fraction is independent of [H], and the growth rate G is proportional to y/(y + q). Wrongly taking the radical fraction as proportional to [H] makes G proportional to y²/(y + q) instead. The local reaction order in hydrogen is d ln G/d ln y = y · d(ln G)/dy. Constant prefactors of G do not affect it and are omitted.
-/

open Real

namespace ReactionOrderInAtomicHydrogenOf

/-- For positive y = [H] and q = K, a growth rate proportional to y/(y + q) has local reaction order q/(y + q) in atomic hydrogen. -/
theorem hydrogen_order_of_saturating_growth_law (y q : ℝ) (hy : 0 < y) (hq : 0 < q) :
    y * deriv (fun y ↦ log (y / (y + q))) y = q / (y + q) := by
  have hder : HasDerivAt (fun y ↦ log (y / (y + q))) _ y :=
    ((hasDerivAt_id' _).fun_div ((hasDerivAt_id' _).add_const q) (by positivity)).log (by positivity)
  rw [hder.deriv]
  field_simp
  ring

/-- For positive y = [H] and q = K, the wrong growth law, proportional to y²/(y + q), has local reaction order 1 + q/(y + q) in atomic hydrogen. -/
theorem hydrogen_order_of_wrong_growth_law (y q : ℝ) (hy : 0 < y) (hq : 0 < q) :
    y * deriv (fun y ↦ log (y ^ 2 / (y + q))) y = 1 + q / (y + q) := by
  have hder : HasDerivAt (fun y ↦ log (y ^ 2 / (y + q))) _ y :=
    (((hasDerivAt_id' _).fun_pow 2).fun_div ((hasDerivAt_id' _).add_const q) (by positivity)).log (by positivity)
  rw [hder.deriv]
  field_simp
  ring

end ReactionOrderInAtomicHydrogenOf
